import Mathlib

/-!
# Second radial moments of two Evjen cubes of SrTiO₃

Cubic SrTiO₃ is modelled by point charges on the ideal perovskite sites. L is the lattice constant, qs the charge of a Sr ion and qo the charge of an O ion. The crystal is neutral, so a Ti ion carries the charge −qs − 3·qo. An Evjen cube is a cube of edge L, centred on a Ti or a Sr ion, in which an ion on a face counts one half, on an edge one quarter and at a corner one eighth. Its second radial moment is the sum of each charge in the cube times its squared distance from the cube's centre. The ion at the centre contributes nothing to it.
-/

open Real

namespace SecondRadialMomentsOfTwoEvjen

/-- The Ti-centred cube, with six half O ions on its faces and eight eighths of Sr ions at its corners, has the second radial moment 3L²(qs + qo)/4. -/
theorem second_moment_of_ti_centred_cube (L qs qo : ℝ) (hL : 0 < L) :
    6 * (qo / 2) * (L / 2) ^ 2 + 8 * (qs / 8) * 3 * (L / 2) ^ 2 = 3 * L ^ 2 * (qs + qo) / 4 := by
  ring

/-- The Sr-centred cube, with twelve quarter O ions on its edges and eight eighths of Ti ions at its corners, has the second radial moment −3L²(qs + qo)/4. -/
theorem second_moment_of_sr_centred_cube (L qs qo : ℝ) (hL : 0 < L) :
    12 * (qo / 4) * 2 * (L / 2) ^ 2 + 8 * (((-qs) - 3 * qo) / 8) * 3 * (L / 2) ^ 2 = (-3) * L ^ 2 * (qs + qo) / 4 := by
  ring

end SecondRadialMomentsOfTwoEvjen
